import Mathlib

/-!
# Electron backscattering in Everhart's model: scattering strength and escape probability

Electrons of initial energy Es enter a half-space at normal incidence. It holds Ns nuclei per unit volume, of atomic number Zs; qs is the elementary charge, eps the vacuum permittivity. The squared energy falls by Ks·Ns·Zs per unit path length, with Ks constant, giving the range R = Es²/(Ks·Ns·Zs). Deflections follow the unscreened Rutherford cross section. Those below π/2 are ignored; after its first backward deflection an electron moves straight.

The backward cross section at energy Es is σ₀ = 4π(Zs·qs²/(16π·eps·Es))², and the scattering strength is Ns·R·σ₀. Among backward deflections, the fraction whose direction cosine to the outward normal exceeds m is (1 − m)/(1 + m). An electron turned back at reduced depth v (depth divided by R) escapes if this cosine exceeds v/(1 − v), which is possible only for v < 1/2.
-/

open Real

namespace ElectronBackscatteringInEverhartSModel

/-- The scattering strength, the product of number density, range and backward cross section at the initial energy, equals Zs·qs⁴/(64π·eps²·Ks). This expression is proportional to the atomic number and contains neither the beam energy nor the number density. -/
theorem scattering_strength_independent_of_energy_and_density (Zs Ns Ks Es qs eps : ℝ) (hZs : 0 < Zs) (hNs : 0 < Ns) (hKs : 0 < Ks) (hEs : 0 < Es)
    (hqs : 0 < qs) (heps : 0 < eps) :
    Ns * (Es ^ 2 / (Ks * Ns * Zs)) * 4 * π * (Zs * qs ^ 2 / (16 * π * eps * Es)) ^ 2 = Zs * qs ^ 4 / (64 * π * eps ^ 2 * Ks) := by
  field_simp
  ring

/-- At the limiting direction cosine m = v/(1 − v), the expression (1 − m)/(1 + m) equals 1 − 2v. For 0 < v ≤ 1/2, this is the fraction of electrons turned back at reduced depth v that escape. -/
theorem escape_fraction_linear_in_depth (v : ℝ) (hv : 0 < v) (hne : 1 + v / (1 - v) ≠ 0) (hne1 : 1 - v ≠ 0) :
    (1 - v / (1 - v)) / (1 + v / (1 - v)) = 1 - 2 * v := by
  field_simp
  ring

end ElectronBackscatteringInEverhartSModel
